import Mathlib

/-!
# Diffusion and surface loss of hydrogen atoms in a resist strip

Hydrogen atoms diffuse through a planar, steady, isothermal stagnant gas layer, much thicker than the mean free path, to a resist surface. The atoms are dilute, with no ions, flow or gas-phase loss. G is the uniform net atom flux toward the surface, w the mean thermal speed, p the probability that a striking atom is lost, and x the diffusion resistance (layer thickness divided by diffusivity). All four are positive.

With atom densities n₀ outside the layer and nₛ at the surface, Fick's law gives n₀ − nₛ = x·G. A drifting Maxwellian, to first order in the drift, gives the incident flux J = nₛ·w/4 + G/2. The loss balance G = p·J leads to nₛ = rₛ·G, with surface resistance rₛ = 4(1 − p/2)/(p·w). The resistances add in series, so J = n₀/(p·(x + rₛ)).
-/

open Real

namespace DiffusionAndSurfaceLossOfHydrogen

/-- With surface density nₛ = rₛ·G, where rₛ = 4(1 − p/2)/(p·w), the loss probability p times the incident flux nₛ·w/4 + G/2 equals the net flux G. -/
theorem surface_resistance_satisfies_loss_balance (G w p : ℝ) (hG : 0 < G) (hw : 0 < w) (hp : 0 < p) :
    p * (4 * (1 - p / 2) / (p * w) * G * w / 4 + G / 2) = G := by
  field_simp
  ring

/-- The surface resistance 4(1 − p/2)/(p·w) equals 4/(p·w), a term inversely proportional to the loss probability, minus 2/w. -/
theorem surface_resistance_eq_inverse_loss_term_sub_constant (w p : ℝ) (hw : 0 < w) (hp : 0 < p) :
    4 * (1 - p / 2) / (p * w) = 4 / (p * w) - 2 / w := by
  field_simp
  ring

/-- The loss probability times the total resistance, p·(x + rₛ), which is the denominator of the incident flux, equals 4/w + p·(x − 2/w). -/
theorem incident_flux_denominator_affine_in_loss_probability (w x p : ℝ) (hw : 0 < w) (hx : 0 < x) (hp : 0 < p) :
    p * (x + 4 * (1 - p / 2) / (p * w)) = 4 / w + p * (x - 2 / w) := by
  field_simp
  ring

end DiffusionAndSurfaceLossOfHydrogen
